import Mathlib

/-!
# Dirac component ratio at large distance and at the centre of a uniform nucleus

An electron of mass m and energy w·mc², 0<w<1, obeys the radial Dirac equations around a nucleus with z = Zα. P and Q are the large and small components, x is the radius in units of ħ/mc, and the Dirac quantum number is κ = k > 0.

For a point nucleus, u = Q/P satisfies
x·du/dx = 2ku − z(1+u²) + x[1−w−(1+w)u²].
With et = η = √(1−w²) and y = 1/x, the decaying solution's large-distance expansion begins
U(y) = (−η+(k+z/η)y)/(1+w).

Inside a uniformly charged nucleus of radius X (same units), put t = x/X, a = 3z/2+(w+1)X and b = 3z/2+(w−1)X, with a and b assumed positive. The inverse ratio s = P/Q satisfies
ds/dt = −2ks/t + (a−zt²/2) + (b−zt²/2)s².
Its regular series begins
S(t) = y1·t − [z/2−ba²/(2k+1)²]t³/(2k+3),
where y1 = a/(2k+1).
-/

open Real

namespace DiracComponentRatioAtLargeDistance

/-- The large-distance value U(0) = −η/(1+w) of the ratio Q/P satisfies (1+w)U(0)² = 1−w, so it makes the bracket multiplying x in the equation for u vanish. -/
theorem large_distance_ratio_matches_leading_order (k z w : ℝ) (hk : 0 < k) (hz : 0 < z) (hw : 0 < w) (hne : √(1 - w ^ 2) ≠ 0) :
    (1 + w) * (((-√(1 - w ^ 2)) + (k + z / √(1 - w ^ 2)) * 0) / (1 + w)) ^ 2 = 1 - w := by
  grind

/-- The large-distance ratio written in the form u = (w−1)/η satisfies the leading-order condition (1+w)u² = 1−w. -/
theorem alternative_large_distance_ratio_matches_leading_order (w et : ℝ) (hw : 0 < w) (hne : et ≠ 0) (eet : et = √(1 - w ^ 2)) :
    (1 + w) * ((w - 1) / et) ^ 2 = 1 - w := by
  subst eet
  grind

/-- At y = 0, the derivative of (1+w)U(y)² with respect to y = 1/x equals 2kU(0) − z(1+U(0)²). This is the matching condition for the terms of order x⁰ in the equation for u. -/
theorem large_distance_ratio_matches_next_order (k z w : ℝ) (hk : 0 < k) (hz : 0 < z) (hw : 0 < w) (hne : √(1 - w ^ 2) ≠ 0) :
    deriv (fun y ↦ (1 + w) * (((-√(1 - w ^ 2)) + (k + z / √(1 - w ^ 2)) * y) / (1 + w)) ^ 2) 0 = 2 * k * (((-√(1 - w ^ 2)) + (k + z / √(1 - w ^ 2)) * 0) / (1 + w)) - z * (1 + (((-√(1 - w ^ 2)) + (k + z / √(1 - w ^ 2)) * 0) / (1 + w)) ^ 2) := by
  have hder : HasDerivAt (fun y ↦ (1 + w) * (((-√(1 - w ^ 2)) + (k + z / √(1 - w ^ 2)) * y) / (1 + w)) ^ 2) _ 0 :=
    (((((hasDerivAt_id' _).const_mul (k + z / √(1 - w ^ 2))).const_add (-√(1 - w ^ 2))).div_const (1 + w)).fun_pow 2).const_mul (1 + w)
  rw [hder.deriv]
  grind

/-- For κ = +k inside the uniform nucleus, the right side of the equation for s = P/Q, with the series S inserted and t cancelled in S/t, equals the slope y1 = a/(2k+1) at t = 0. -/
theorem inverse_ratio_slope_matches_at_nuclear_centre (k z a b y1 : ℝ) (hk : 0 < k) (hz : 0 < z) (ha : 0 < a) (hb : 0 < b)
    (ey1 : y1 = a / (2 * k + 1)) :
    (-2) * k * (a / (2 * k + 1) + (-(z / 2 - b * a ^ 2 / (2 * k + 1) ^ 2)) / (2 * k + 3) * 0 ^ 2) + (a - z * 0 ^ 2 / 2) + (b - z * 0 ^ 2 / 2) * (a / (2 * k + 1) * 0 + (-(z / 2 - b * a ^ 2 / (2 * k + 1) ^ 2)) / (2 * k + 3) * 0 ^ 3) ^ 2 = y1 := by
  subst ey1
  field_simp
  ring

end DiracComponentRatioAtLargeDistance
